import Mathlib

/-!
# Transfer coefficient for the reduction of Fe³⁺ to Fe²⁺ at a gold electrode

Fe³⁺ in solution takes up one electron from the Fermi level of a gold electrode. L is the reorganisation energy, w = k_B·T the thermal energy, and y = e·(E − E_f), with elementary charge e > 0, electrode potential E and formal potential E_f. Work terms are neglected.

Two models of the rate k are used, both with a prefactor independent of potential. In the first, equal free-energy parabolas cross at the barrier (L + y)²/(4L), and k is proportional to exp(−barrier/w). In the second, the energy gap for electron transfer at fixed nuclei is Gaussian in the oxidised state, with mean L + y and variance 2Lw, and k is proportional to its probability density at zero gap. The cathodic transfer coefficient is −w·∂(ln k)/∂y at fixed temperature.
-/

open Real

namespace TransferCoefficientForTheReductionOf

/-- The derivative of the crossing barrier (L + y)²/(4L) with respect to y is the transfer coefficient 1/2 + y/(2L). -/
theorem deriv_barrier_eq_transfer_coefficient (L y : ℝ) (hL : 0 < L) :
    deriv (fun y ↦ (L + y) ^ 2 / (4 * L)) y = 1 / 2 + y / (2 * L) := by
  have hder : HasDerivAt (fun y ↦ (L + y) ^ 2 / (4 * L)) _ y :=
    (((hasDerivAt_id' _).const_add L).fun_pow 2).div_const (4 * L)
  rw [hder.deriv]
  field_simp
  ring

/-- For the Gaussian gap density at zero gap, −w times the derivative of its logarithm with respect to y is the transfer coefficient 1/2 + y/(2L). -/
theorem transfer_coefficient_from_gaussian_gap_density (L w y : ℝ) (hL : 0 < L) (hw : 0 < w) :
    (-w) * deriv (fun y ↦ log (exp ((-(L + y) ^ 2) / (4 * L * w)) / √(4 * π * L * w))) y = 1 / 2 + y / (2 * L) := by
  have hder : HasDerivAt (fun y ↦ log (exp ((-(L + y) ^ 2) / (4 * L * w)) / √(4 * π * L * w))) _ y :=
    (((((hasDerivAt_id' _).const_add L).fun_pow 2).fun_neg.div_const (4 * L * w)).exp.div_const (√(4 * π * L * w))).log (by positivity)
  rw [hder.deriv]
  field_simp
  ring

/-- The barrier (L + y)²/(4L) equals its value L/4 at the formal potential plus y times the chord coefficient 1/2 + y/(4L). -/
theorem barrier_eq_chord_form (L y : ℝ) (hL : 0 < L) :
    L / 4 + (1 / 2 + y / (4 * L)) * y = (L + y) ^ 2 / (4 * L) := by
  field_simp
  ring

end TransferCoefficientForTheReductionOf
